import Mathlib

/-!
# Force constants of a Si–O–Si bridge under a redefined bending coordinate

A bent Si–O–Si unit with equal equilibrium bond lengths ℓ has bond stretches q₁, q₂ and bend q₃ = ℓΔθ, where Δθ is the change in bond angle. Its harmonic energy is

V = ½·fs·(q₁² + q₂²) + gs·q₁q₂ + hs·(q₁ + q₂)q₃ + ½·ks·q₃²,

with force constants fs (stretch), gs (stretch–stretch), hs (stretch–bend) and ks (bend). Define us = fs − hs²/ks and vs = gs − hs²/ks.

The stretches are kept, and q₃ is replaced by q₃′ = bs·[q₃ + ts·(q₁ + q₂)], with scale factor bs and mixing coefficient ts. The corresponding force constants in the new coordinates are taken as premises:

fps = fs − 2·hs·ts + ks·ts²,
gps = gs − 2·hs·ts + ks·ts²,
hps = (hs − ks·ts)/bs,
kps = ks/bs².

The parameters fs, gs, hs, ks, ts and bs are assumed positive.
-/

open Real

namespace ForceConstantsOfASiO

/-- The stretch constant reduced by its coupling to the third coordinate is the same after the bend is redefined: fps − hps²/kps equals us = fs − hs²/ks. -/
theorem reduced_stretch_constant_invariant (fs hs ks ts bs fps hps kps us : ℝ) (hfs : 0 < fs) (hhs : 0 < hs) (hks : 0 < ks)
    (hts : 0 < ts) (hbs : 0 < bs) (efps : fps = fs - 2 * hs * ts + ks * ts ^ 2)
    (ehps : hps = (hs - ks * ts) / bs) (ekps : kps = ks / bs ^ 2)
    (eus : us = fs - hs ^ 2 / ks) :
    fps - hps ^ 2 / kps = us := by
  subst eus ekps ehps efps
  field_simp
  ring

/-- The stretch–stretch constant reduced by the coupling of the stretches to the third coordinate is the same after the bend is redefined: gps − hps²/kps equals vs = gs − hs²/ks. -/
theorem reduced_stretch_stretch_coupling_invariant (gs hs ks ts bs gps hps kps vs : ℝ) (hgs : 0 < gs) (hhs : 0 < hs) (hks : 0 < ks)
    (hts : 0 < ts) (hbs : 0 < bs) (egps : gps = gs - 2 * hs * ts + ks * ts ^ 2)
    (ehps : hps = (hs - ks * ts) / bs) (ekps : kps = ks / bs ^ 2)
    (evs : vs = gs - hs ^ 2 / ks) :
    gps - hps ^ 2 / kps = vs := by
  subst evs ekps ehps egps
  field_simp
  ring

end ForceConstantsOfASiO
